import Mathlib

/-!
# Free volume in a liquid: the Cohen–Turnbull distribution and the Williams–Landel–Ferry equation

Each molecule of a liquid occupies a cell with free volume v, a multiple of the step Del, with mean vb. The free volume per molecule is vf = g·vb, with overlap factor g. Assignments with fixed total are equally probable. In Stirling's approximation, y cells sharing one value v contribute −y·ln(y) to the logarithm of the assignment count; w and s are the Lagrange multipliers for cell number and total free volume. As Del → 0, the fraction of cells with free volume at least v tends to exp(−g·v/vf).

Viscosity has Doolittle's form η = A·exp(Bs/f). The fractional free volume f is linear in temperature, with slope als and value fs at the glass temperature Tg. The shift factor is η/A divided by its value at a reference temperature, Tg or Tg + dr; dT is temperature minus that reference.
-/

open Real

namespace FreeVolumeInALiquidThe

/-- For positive v, w and s, the derivative of −y·ln(y) at the occupation number y = exp(−1 − w − s·v) equals w + s·v, which is the Lagrange condition for stationarity. -/
theorem exponential_occupation_satisfies_lagrange_condition (v w s : ℝ) (hv : 0 < v) (hw : 0 < w) (hs : 0 < s) :
    deriv (fun y ↦ (-y) * log y) (exp ((-1) - w - s * v)) = w + s * v := by
  have hder : HasDerivAt (fun y ↦ (-y) * log y) _ (exp ((-1) - w - s * v)) :=
    (hasDerivAt_id' _).fun_neg.fun_mul ((hasDerivAt_id' _).log (by positivity))
  rw [hder.deriv]
  simp
  ring

/-- With the ratio q = vb/(vb + Del), the expression Del·q/(1 − q) for the mean of a geometric distribution of free volumes equals vb. -/
theorem geometric_ratio_gives_mean_free_volume (vb Del : ℝ) (hvb : 0 < vb) (hDel : 0 < Del) (hne : 1 - vb / (vb + Del) ≠ 0) :
    Del * (vb / (vb + Del)) / (1 - vb / (vb + Del)) = vb := by
  grind

/-- Minus the derivative of the fraction exp(−g·v/vf) with respect to v is the Cohen–Turnbull density (g/vf)·exp(−g·v/vf). -/
theorem neg_deriv_tail_fraction_eq_cohen_turnbull_density (v vf g : ℝ) (hv : 0 < v) (hvf : 0 < vf) (hg : 0 < g) :
    -deriv (fun v ↦ exp ((-g) * v / vf)) v = g / vf * exp ((-g) * v / vf) := by
  have hder : HasDerivAt (fun v ↦ exp ((-g) * v / vf)) _ v :=
    (((hasDerivAt_id' _).const_mul (-g)).div_const vf).exp
  rw [hder.deriv]
  ring

/-- At a temperature dT > 0 above Tg, the decimal logarithm of the shift factor, (Bs/f − Bs/fs)/ln 10 with f = fs + als·dT, equals the Williams–Landel–Ferry expression −C₁·dT/(C₂ + dT), where C₁ = Bs/(fs·ln 10) and C₂ = fs/als. -/
theorem doolittle_shift_factor_has_wlf_form (Bs fs als dT : ℝ) (hBs : 0 < Bs) (hfs : 0 < fs) (hals : 0 < als) (hdT : 0 < dT)
    (hne : log 10 ≠ 0) (hne1 : fs * log 10 ≠ 0) :
    (Bs / (fs + als * dT) - Bs / fs) / log 10 = (-(Bs / (fs * log 10))) * dT / (fs / als + dT) := by
  field_simp
  ring

/-- For the reference temperature Tg + dr with dr > 0, and a temperature dT > 0 above it, the decimal logarithm of the shift factor equals −C₁′·dT/(C₂′ + dT). Here C₂′ = C₂ + dr and C₁′ = C₁·C₂/C₂′, with C₁ = Bs/(fs·ln 10) and C₂ = fs/als. -/
theorem wlf_form_at_shifted_reference_temperature (Bs fs als dT dr : ℝ) (hBs : 0 < Bs) (hfs : 0 < fs) (hals : 0 < als) (hdT : 0 < dT)
    (hdr : 0 < dr) (hne : log 10 ≠ 0) (hne1 : fs * log 10 ≠ 0) :
    (Bs / (fs + als * (dr + dT)) - Bs / (fs + als * dr)) / log 10 = (-(Bs / (fs * log 10) * (fs / als) / (fs / als + dr))) * dT / (fs / als + dr + dT) := by
  field_simp
  ring

end FreeVolumeInALiquidThe
